import Mathlib

/-!
# Minimum temperature swing for releasing a layer by sublimation

A layer of thickness d sublimes at speed v = v∞·exp(−H/RT) (H: constant sublimation enthalpy, R: gas constant). Held at T₁ for time t₁, it may lose at most the fraction ε; at T₂ the full thickness must sublime within time t₂. With L = ln(t₁/(εt₂)) and a = RT₁L/H between 0 and 1, the minimum swing T₂−T₁ is DTs = Ts/(1−Ts·L/Hs) − Ts, where Ts = T₁ and Hs = H/R.

Near the threshold L = 0, q = RT₁/H and z = 1−εt₂/t₁, so L = −ln(1−z).

For a speed with an extra factor 1/√T, w = 1/T and x = H/R.

For prescribed thickness and free T₁, the minimum swing is (H/R)·L/(K(K+L)) with K = q−z > 0; here q = ln(v∞t₂) and z = ln d, in a length unit making both positive.
-/

open Real

namespace MinimumTemperatureSwingForReleasingA

/-- At fixed L and enthalpy, the logarithmic derivative ∂ln ΔT/∂ln T₁ of the minimum swing ΔT equals 1 + 1/(1 − a), that is, 1 + T₂/T₁. -/
theorem swing_local_exponent_in_hold_temperature (L Ts Hs DTs : ℝ) (hL : 0 < L) (hTs : 0 < Ts) (hHs : 0 < Hs) (hne : 1 - Ts * L / Hs ≠ 0)
    (hne1 : DTs ≠ 0) (eDTs : DTs = Ts / (1 - Ts * L / Hs) - Ts) :
    Ts * deriv (fun Ts ↦ Ts / (1 - Ts * L / Hs) - Ts) Ts / DTs = 1 + 1 / (1 - Ts * L / Hs) := by
  subst eDTs
  have hder : HasDerivAt (fun Ts ↦ Ts / (1 - Ts * L / Hs) - Ts) _ Ts :=
    ((hasDerivAt_id' _).fun_div ((((hasDerivAt_id' _).mul_const L).div_const Hs).const_sub 1) hne).fun_sub (hasDerivAt_id' _)
  rw [hder.deriv]
  grind

/-- The relative minimum swing ΔT/T₁ = a/(1 − a), with a = −q·ln(1 − z), has slope q = RT₁/H with respect to z at the threshold z = 0, where ε = t₁/t₂. -/
theorem relative_swing_slope_at_threshold (q : ℝ) (hq : 0 < q) (hne : 1 + q * log (1 - 0) ≠ 0) :
    deriv (fun z ↦ (-q) * log (1 - z) / (1 + q * log (1 - z))) 0 = q := by
  have hder : HasDerivAt (fun z ↦ (-q) * log (1 - z) / (1 + q * log (1 - z))) _ 0 :=
    ((((hasDerivAt_id' _).const_sub 1).log (by positivity)).const_mul (-q)).fun_div (((((hasDerivAt_id' _).const_sub 1).log (by positivity)).const_mul q).const_add 1) (by positivity)
  rw [hder.deriv]
  norm_num

/-- With the factor 1/√T in the speed, ln v is (ln w)/2 − x·w up to a constant. Its derivative with respect to the inverse temperature w is 1/(2w) − x, that is, T/2 − H/R. -/
theorem arrhenius_slope_with_square_root_factor (x w : ℝ) (hx : 0 < x) (hw : 0 < w) :
    deriv (fun w ↦ log w / 2 - x * w) w = 1 / (2 * w) - x := by
  have hder : HasDerivAt (fun w ↦ log w / 2 - x * w) _ w :=
    (((hasDerivAt_id' _).log (by positivity)).div_const 2).fun_sub ((hasDerivAt_id' _).const_mul x)
  rw [hder.deriv]
  ring

/-- For a prescribed thickness, the minimum swing in units of H/R is L/(K(K + L)) with K = q − z. Its derivative with respect to z = ln d, at fixed L and q, is 1/K² − 1/(K + L)². -/
theorem swing_derivative_in_log_thickness (L q z : ℝ) (hL : 0 < L) (hq : 0 < q) (hz : 0 < z) (hne : (q - z) * (q - z + L) ≠ 0)
    (hne1 : (q - z) ^ 2 ≠ 0) (hne2 : (q - z + L) ^ 2 ≠ 0) :
    deriv (fun z ↦ L / ((q - z) * (q - z + L))) z = 1 / (q - z) ^ 2 - 1 / (q - z + L) ^ 2 := by
  have hder : HasDerivAt (fun z ↦ L / ((q - z) * (q - z + L))) _ z :=
    (hasDerivAt_const _ L).fun_div (((hasDerivAt_id' _).const_sub q).fun_mul (((hasDerivAt_id' _).const_sub q).add_const L)) hne
  rw [hder.deriv]
  grind

end MinimumTemperatureSwingForReleasingA
